import Mathlib

/-!
# Si–H bond loss: two first-order classes and a second-order decay

Si–H bonds break at a model interface between silicon and its oxide, held at constant temperature. Released hydrogen leaves, so no broken bond is restored. Two models of the loss are considered, both at time tau after the start.

In the first, bonds break independently in first-order steps and fall into two classes with constant rate constants a1 and a2. The initial fractions of bonds in these classes are w1 and w2. M is the fraction still intact at tau, p1 and p2 are the shares of the two classes among the intact bonds, and kmean is the mean rate constant weighted by these shares.

In the second, the loss is a second-order reaction with fixed rate coefficient kk, defined by loss rate = kk × density². The initial bond density per unit area is c0, and Csec is the density at tau.
-/

open Real

namespace SiHBondLossTwoFirst

/-- For two classes of bonds with first-order decay, the negative time derivative of the logarithm of the intact fraction equals the mean rate constant of the bonds still intact. -/
theorem neg_log_deriv_eq_survivor_mean_rate (tau w1 w2 a1 a2 M p1 p2 kmean : ℝ) (htau : 0 < tau) (hw1 : 0 < w1) (hw2 : 0 < w2)
    (ha1 : 0 < a1) (ha2 : 0 < a2) (eM : M = w1 * exp ((-a1) * tau) + w2 * exp ((-a2) * tau))
    (ep1 : p1 = w1 * exp ((-a1) * tau) / M) (ep2 : p2 = w2 * exp ((-a2) * tau) / M)
    (ekmean : kmean = p1 * a1 + p2 * a2) :
    -deriv (fun tau ↦ log (w1 * exp ((-a1) * tau) + w2 * exp ((-a2) * tau))) tau = kmean := by
  subst ekmean ep2 ep1 eM
  have hder : HasDerivAt (fun tau ↦ log (w1 * exp ((-a1) * tau) + w2 * exp ((-a2) * tau))) _ tau :=
    ((((hasDerivAt_id' _).const_mul (-a1)).exp.const_mul w1).fun_add (((hasDerivAt_id' _).const_mul (-a2)).exp.const_mul w2)).log (by positivity)
  rw [hder.deriv]
  ring

/-- The decay curve c0 / (1 + kk·c0·tau) satisfies the second-order rate law: its rate of decrease equals kk times the square of the current density. -/
theorem second_order_decay_satisfies_rate_law (tau c0 kk Csec : ℝ) (htau : 0 < tau) (hc0 : 0 < c0) (hkk : 0 < kk)
    (eCsec : Csec = c0 / (1 + kk * c0 * tau)) :
    -deriv (fun tau ↦ c0 / (1 + kk * c0 * tau)) tau = kk * Csec ^ 2 := by
  subst eCsec
  have hder : HasDerivAt (fun tau ↦ c0 / (1 + kk * c0 * tau)) _ tau :=
    (hasDerivAt_const _ c0).fun_div (((hasDerivAt_id' _).const_mul (kk * c0)).const_add 1) (by positivity)
  rw [hder.deriv]
  field_simp
  ring

end SiHBondLossTwoFirst
